import Mathlib

/-!
# Firing time of a sense amplifier latch

A bit-line voltage difference grows from zero at constant slope v until a latch with adverse offset voltage o is fired. The net signal is the difference minus o; x is its value at firing, and y is the time since firing. The read ends at the required output difference p, where the net signal is q = p − o. The latch is linear, with time constant th equal to the capacitance at each latch node divided by the transconductance.

If the latch is isolated from the bit lines at firing, the net signal then grows at the rate (net signal)/th. If the bit lines stay connected, their capacitance counts in th and the rate gains the term v. The total delay is the wait before firing plus the regeneration time after it. "Matched delay" means the total delay of the isolated latch for x = v · th.
-/

open Real

namespace FiringTimeOfASenseAmplifier

/-- For the isolated latch, the derivative of the total delay with respect to the net signal at firing is zero where this signal equals the slope times the time constant. -/
theorem deriv_isolated_delay_eq_zero_at_slope_mul_time_constant (v th o q : ℝ) (hv : 0 < v) (hth : 0 < th) (ho : 0 < o) (hq : 0 < q) :
    deriv (fun x ↦ (o + x) / v + th * log (q / x)) (v * th) = 0 := by
  have hder : HasDerivAt (fun x ↦ (o + x) / v + th * log (q / x)) _ (v * th) :=
    (((hasDerivAt_id' _).const_add o).div_const v).fun_add ((((hasDerivAt_const _ q).fun_div (hasDerivAt_id' _) (by positivity)).log (by positivity)).const_mul th)
  rw [hder.deriv]
  field_simp
  ring

/-- At fixed required output difference, the derivative of the matched delay with respect to the offset is the reciprocal of the slope minus the time constant divided by the net final signal. -/
theorem deriv_matched_delay_wrt_offset (v th o p : ℝ) (hv : 0 < v) (hth : 0 < th) (ho : 0 < o) (hp : 0 < p) (hne : p - o ≠ 0) :
    deriv (fun o ↦ o / v + th + th * log ((p - o) / (v * th))) o = 1 / v - th / (p - o) := by
  have hder : HasDerivAt (fun o ↦ o / v + th + th * log ((p - o) / (v * th))) _ o :=
    (((hasDerivAt_id' _).div_const v).add_const th).fun_add (((((hasDerivAt_id' _).const_sub p).div_const (v * th)).log (by positivity)).const_mul th)
  rw [hder.deriv]
  field_simp
  ring

/-- The derivative of the matched delay with respect to the time constant is the logarithm of the ratio of the net final signal to the net signal at firing. -/
theorem deriv_matched_delay_wrt_time_constant (v th o q : ℝ) (hv : 0 < v) (hth : 0 < th) (ho : 0 < o) (hq : 0 < q) :
    deriv (fun th ↦ o / v + th + th * log (q / (v * th))) th = log (q / (v * th)) := by
  have hder : HasDerivAt (fun th ↦ o / v + th + th * log (q / (v * th))) _ th :=
    ((hasDerivAt_id' _).const_add (o / v)).fun_add ((hasDerivAt_id' _).fun_mul (((hasDerivAt_const _ q).fun_div ((hasDerivAt_id' _).const_mul v) (by positivity)).log (by positivity)))
  rw [hder.deriv]
  field_simp
  ring

/-- The derivative of the matched delay with respect to the bit-line slope is minus the wait before firing, o / v + th, divided by the slope. -/
theorem deriv_matched_delay_wrt_slope (v th o q : ℝ) (hv : 0 < v) (hth : 0 < th) (ho : 0 < o) (hq : 0 < q) :
    deriv (fun v ↦ o / v + th + th * log (q / (v * th))) v = (-(o / v + th)) / v := by
  have hder : HasDerivAt (fun v ↦ o / v + th + th * log (q / (v * th))) _ v :=
    (((hasDerivAt_const _ o).fun_div (hasDerivAt_id' _) (by positivity)).add_const th).fun_add ((((hasDerivAt_const _ q).fun_div ((hasDerivAt_id' _).mul_const th) (by positivity)).log (by positivity)).const_mul th)
  rw [hder.deriv]
  field_simp
  ring

/-- With the bit lines connected, the net signal (x + v · th) · exp(y / th) − v · th has a time derivative equal to itself divided by the time constant, plus the slope. -/
theorem connected_net_signal_satisfies_rate_equation (x y v th : ℝ) (hx : 0 < x) (hy : 0 < y) (hv : 0 < v) (hth : 0 < th) :
    deriv (fun y ↦ (x + v * th) * exp (y / th) - v * th) y = ((x + v * th) * exp (y / th) - v * th) / th + v := by
  have hder : HasDerivAt (fun y ↦ (x + v * th) * exp (y / th) - v * th) _ y :=
    (((hasDerivAt_id' _).div_const th).exp.const_mul (x + v * th)).sub_const (v * th)
  rw [hder.deriv]
  field_simp
  ring

/-- With the bit lines connected, the derivative of the total delay with respect to the net signal x at firing is x / (v · (x + v · th)), for positive x. -/
theorem deriv_connected_delay_wrt_net_signal (x v th o q : ℝ) (hx : 0 < x) (hv : 0 < v) (hth : 0 < th) (ho : 0 < o) (hq : 0 < q) :
    deriv (fun x ↦ (o + x) / v + th * log ((q + v * th) / (x + v * th))) x = x / (v * (x + v * th)) := by
  have hder : HasDerivAt (fun x ↦ (o + x) / v + th * log ((q + v * th) / (x + v * th))) _ x :=
    (((hasDerivAt_id' _).const_add o).div_const v).fun_add ((((hasDerivAt_const _ (q + v * th)).fun_div ((hasDerivAt_id' _).add_const (v * th)) (by positivity)).log (by positivity)).const_mul th)
  rw [hder.deriv]
  field_simp
  ring

end FiringTimeOfASenseAmplifier
